import Mathlib

/-!
# Threshold loss of a memory cell by independent electron escape

A memory transistor stores electrons of charge −qq between channel and control gate. Cc is the capacitance between storage layer and control gate. For a continuous floating gate, VF is its fixed potential at threshold and Qr is the charge then on its faces toward source, drain and substrate. Each stored electron raises the threshold voltage by vv = qq/Cc.

In the charge balance, nn is the number of stored electrons; in the variance relation it is the initial number, equal in all cells. Electrons escape independently, each with probability p, and do not return. The threshold loss is then binomially distributed, with mean vv·nn·p and variance vv²·nn·p(1 − p). For a constant escape rate 1/τ, x = t/τ is the time in units of τ, and p = 1 − exp(−x). All variables are taken positive.
-/

open Real

namespace ThresholdLossOfAMemoryCell

/-- With the control gate at V_T = VF + Qr/Cc + qq·nn/Cc, the charges on the faces of the floating gate, Cc(VF − V_T) and Qr, add up to the stored charge −qq·nn. -/
theorem threshold_voltage_satisfies_charge_balance (qq nn Cc VF Qr : ℝ) (hqq : 0 < qq) (hnn : 0 < nn) (hCc : 0 < Cc) (hVF : 0 < VF)
    (hQr : 0 < Qr) :
    Cc * (VF - (VF + Qr / Cc + qq * nn / Cc)) + Qr = (-qq) * nn := by
  field_simp
  ring

/-- The factor p(1 − p) in the variance of the loss equals 1/4 minus the square of p − 1/2. -/
theorem variance_factor_completed_square (p : ℝ) (hp : 0 < p) :
    p * (1 - p) = 1 / 4 - (p - 1 / 2) ^ 2 := by
  ring

/-- The variance vv²·nn·p(1 − p) of the threshold loss equals vv·μ − μ²/nn, where μ = vv·nn·p is the mean loss. -/
theorem loss_variance_in_terms_of_mean_loss (p nn vv : ℝ) (hp : 0 < p) (hnn : 0 < nn) (hvv : 0 < vv) :
    vv ^ 2 * nn * p * (1 - p) = vv * (vv * nn * p) - (vv * nn * p) ^ 2 / nn := by
  field_simp

/-- The derivative of the escape probability p = 1 − exp(−x) with respect to the reduced time x equals 1 − p, the probability that the electron is still stored. -/
theorem escape_probability_derivative_eq_survival_probability (x : ℝ) (hx : 0 < x) :
    deriv (fun x ↦ 1 - exp (-x)) x = 1 - (1 - exp (-x)) := by
  have hder : HasDerivAt (fun x ↦ 1 - exp (-x)) _ x :=
    (hasDerivAt_id' _).fun_neg.exp.const_sub 1
  rw [hder.deriv]
  ring

end ThresholdLossOfAMemoryCell
